import Mathlib

/-!
# Small-signal hole diffusion in a short diode and its RC branches

A p⁺–n diode has a base of width L, with z the distance from the depletion edge. Holes cross the base in one dimension by diffusion alone, with diffusivity D and no recombination. Their density at z = 0 follows the voltage without delay. The back contact either holds the hole density at equilibrium (absorbing) or passes no holes (reflecting).

A small signal varies as exp(s·time), with s real and positive here, and k = √(s/D). The diffusion time is t = L²/D. The conductance scale is g = qADP₀/(V_T L), with q the elementary charge, A the area, P₀ the steady hole density at z = 0 and V_T the thermal voltage. The number n labels the series RC branches of the equivalent circuit.
-/

open Real

namespace SmallSignalHoleDiffusionInA

/-- For the reflecting contact, the varying hole density relative to its value at z = 0 is cosh(k(L − z))/cosh(kL). Its slope at z = 0, multiplied by −L, is kL tanh(kL). -/
theorem reflecting_profile_slope_at_junction (L k : ℝ) (hL : 0 < L) (hk : 0 < k) :
    (-L) * deriv (fun z ↦ cosh (k * (L - z)) / cosh (k * L)) 0 = k * L * tanh (k * L) := by
  have hder : HasDerivAt (fun z ↦ cosh (k * (L - z)) / cosh (k * L)) _ 0 :=
    (((hasDerivAt_id' _).const_sub L).const_mul k).cosh.div_const (cosh (k * L))
  rw [hder.deriv]
  simp only [Real.sinh_eq, Real.cosh_eq, Real.tanh_eq_sinh_div_cosh]
  field_simp
  ring

/-- A branch for the absorbing contact, with resistance 1/(2g) in series with capacitance 2gt/(n²π²), has the admittance 2gst/(st + n²π²). -/
theorem absorbing_branch_admittance (s g t n : ℝ) (hs : 0 < s) (hg : 0 < g) (ht : 0 < t) (hn : 0 < n) :
    1 / (1 / (2 * g) + 1 / (s * 2 * g * t / (n ^ 2 * π ^ 2))) = g * 2 * s * t / (s * t + n ^ 2 * π ^ 2) := by
  field_simp

/-- A branch for the reflecting contact, with resistance 1/(2g) in series with capacitance 2gt/((n − ½)²π²), has the admittance 2gst/(st + (n − ½)²π²). -/
theorem reflecting_branch_admittance (s g t n : ℝ) (hs : 0 < s) (hg : 0 < g) (ht : 0 < t) (hn : 0 < n)
    (hne : 1 / (2 * g) + 1 / (s * 2 * g * t / ((n - 1 / 2) ^ 2 * π ^ 2)) ≠ 0)
    (hne1 : s * 2 * g * t / ((n - 1 / 2) ^ 2 * π ^ 2) ≠ 0)
    (hne2 : (n - 1 / 2) ^ 2 * π ^ 2 ≠ 0) (hne3 : s * t + (n - 1 / 2) ^ 2 * π ^ 2 ≠ 0) :
    1 / (1 / (2 * g) + 1 / (s * 2 * g * t / ((n - 1 / 2) ^ 2 * π ^ 2))) = g * 2 * s * t / (s * t + (n - 1 / 2) ^ 2 * π ^ 2) := by
  field_simp

end SmallSignalHoleDiffusionInA
